import Mathlib

/-!
# Power and energy of a constant heating pulse in thermally assisted writing

A magnetic tunnel junction has one uniform temperature, a constant heat capacity Cs and a constant thermal resistance Rs to leads at fixed temperature, its only path of heat loss. From time 0 it is heated with constant power Ps; th is its temperature rise above the leads at time s, starting from zero.

A pulse of duration t must end at the write temperature, ΔT above the leads. The symbol x = t/(Rs·Cs) is the duration in units of the thermal time. The required power P, in units of ΔT/Rs, is 1/(1 − exp(−x)). The energy E = P·t dissipated in the junction, in units of Cs·ΔT, is ep = x/(1 − exp(−x)). The theorems on power and energy take these expressions as given. Applied to a logarithm, x·d/dx gives its derivative with respect to ln t.
-/

open Real

namespace PowerAndEnergyOfAConstant

/-- For s > 0, the temperature rise th = Ps·Rs·(1 − exp(−s/(Rs·Cs))) satisfies the heat balance: Cs times its time derivative equals the heating power Ps minus the heat flow th/Rs to the leads. -/
theorem temperature_rise_satisfies_heat_balance (s Cs Rs Ps th : ℝ) (hs : 0 < s) (hCs : 0 < Cs) (hRs : 0 < Rs) (hPs : 0 < Ps)
    (eth : th = Ps * Rs * (1 - exp ((-s) / (Rs * Cs)))) :
    Cs * deriv (fun s ↦ Ps * Rs * (1 - exp ((-s) / (Rs * Cs)))) s = Ps - th / Rs := by
  subst eth
  have hder : HasDerivAt (fun s ↦ Ps * Rs * (1 - exp ((-s) / (Rs * Cs)))) _ s :=
    (((hasDerivAt_id' _).fun_neg.div_const (Rs * Cs)).exp.const_sub 1).const_mul (Ps * Rs)
  rw [hder.deriv]
  field_simp
  ring

/-- For x > 0, the derivative of the reduced pulse energy x/(1 − exp(−x)) with respect to the reduced duration x is exp(−x)·(exp(x) − 1 − x)/(1 − exp(−x))². -/
theorem derivative_of_reduced_energy (x : ℝ) (hx : 0 < x) (hne : 1 - exp (-x) ≠ 0) (hne1 : (1 - exp (-x)) ^ 2 ≠ 0) :
    deriv (fun x ↦ x / (1 - exp (-x))) x = exp (-x) * (exp x - 1 - x) / (1 - exp (-x)) ^ 2 := by
  have hder : HasDerivAt (fun x ↦ x / (1 - exp (-x))) _ x :=
    (hasDerivAt_id' _).fun_div ((hasDerivAt_id' _).fun_neg.exp.const_sub 1) hne
  rw [hder.deriv]
  simp only [Real.exp_add, Real.exp_sub, Real.exp_neg]
  field_simp

/-- For x > 0, the reduced pulse energy ep minus the reduced duration x equals x/(exp(x) − 1). -/
theorem reduced_energy_minus_reduced_duration (x ep : ℝ) (hx : 0 < x) (hne : 1 - exp (-x) ≠ 0) (hne1 : exp x - 1 ≠ 0)
    (eep : ep = x / (1 - exp (-x))) :
    ep - x = x / (exp x - 1) := by
  subst eep
  simp only [Real.exp_add, Real.exp_sub, Real.exp_neg]
  field_simp
  ring

/-- For x > 0, the logarithmic slope d ln P/d ln t of the required power, written as x times the x-derivative of ln(1/(1 − exp(−x))), equals −x/(exp(x) − 1). -/
theorem logarithmic_slope_of_power_with_duration (x : ℝ) (hx : 0 < x) (hne : 1 - exp (-x) ≠ 0) (hne1 : exp x - 1 ≠ 0) :
    x * deriv (fun x ↦ log (1 / (1 - exp (-x)))) x = (-x) / (exp x - 1) := by
  have hder : HasDerivAt (fun x ↦ log (1 / (1 - exp (-x)))) _ x :=
    ((hasDerivAt_const _ 1).fun_div ((hasDerivAt_id' _).fun_neg.exp.const_sub 1) hne).log (by positivity)
  rw [hder.deriv]
  simp only [Real.exp_add, Real.exp_sub, Real.exp_neg]
  field_simp
  ring

/-- For x > 0, the logarithmic slope d ln E/d ln t of the pulse energy, written as x times the x-derivative of ln(x/(1 − exp(−x))), equals 1 − x/(exp(x) − 1). -/
theorem logarithmic_slope_of_energy_with_duration (x : ℝ) (hx : 0 < x) (hne : 1 - exp (-x) ≠ 0) (hne1 : exp x - 1 ≠ 0) :
    x * deriv (fun x ↦ log (x / (1 - exp (-x)))) x = 1 - x / (exp x - 1) := by
  have hder : HasDerivAt (fun x ↦ log (x / (1 - exp (-x)))) _ x :=
    ((hasDerivAt_id' _).fun_div ((hasDerivAt_id' _).fun_neg.exp.const_sub 1) hne).log (by positivity)
  rw [hder.deriv]
  simp only [Real.exp_add, Real.exp_sub, Real.exp_neg]
  field_simp

end PowerAndEnergyOfAConstant
